import Mathlib

/-!
# Gas slip at a wall and in a round tube

A gas flows slowly and steadily at uniform temperature past walls at rest, with a mean free path small compared with the tube radius. Of the molecules that strike a wall, the fraction sg is re-emitted diffusely, with zero mean tangential velocity; the rest are reflected specularly. The incident molecules have the sheared Maxwell distribution of the adjacent gas.

The viscosity is mu1, the gas density rho1 and the mean thermal speed cb. G is the derivative of the gas velocity with respect to distance from the wall into the gas, taken at the wall, and uslip is the gas velocity extrapolated to the wall.

For the round tube, a1 is the radius, r the distance from the axis, z1 the slip length and g1 = −dp/dx, with p the pressure and x the downstream coordinate. Pressure is uniform over each cross-section, and inertia is neglected.
-/

open Real

namespace GasSlipAtAWallAnd

/-- With the slip velocity uslip = ((2 − sg)/sg) · 2·mu1·G/(rho1·cb), the tangential momentum balance at the wall holds. The fraction sg of the incident momentum flux rho1·cb·uslip/4 + mu1·G/2 equals the shear stress mu1·G. -/
theorem slip_velocity_satisfies_wall_momentum_balance (G mu1 rho1 cb sg uslip : ℝ) (hG : 0 < G) (hmu1 : 0 < mu1) (hrho1 : 0 < rho1)
    (hcb : 0 < cb) (hsg : 0 < sg)
    (euslip : uslip = (2 - sg) / sg * 2 * mu1 * G / (rho1 * cb)) :
    sg * (rho1 * cb * uslip / 4 + mu1 * G / 2) = mu1 * G := by
  subst euslip
  field_simp
  ring

/-- The velocity profile g1/(4·mu1) · (a1² − r² + 2·a1·z1) satisfies the slip condition at the tube wall: its value at r = a1 equals −z1 times its derivative with respect to r there. -/
theorem tube_velocity_profile_satisfies_slip_condition (mu1 g1 a1 z1 : ℝ) (hmu1 : 0 < mu1) (hg1 : 0 < g1) (ha1 : 0 < a1) (hz1 : 0 < z1) :
    g1 / (4 * mu1) * (a1 ^ 2 - a1 ^ 2 + 2 * a1 * z1) = (-z1) * deriv (fun r ↦ g1 / (4 * mu1) * (a1 ^ 2 - r ^ 2 + 2 * a1 * z1)) a1 := by
  have hder : HasDerivAt (fun r ↦ g1 / (4 * mu1) * (a1 ^ 2 - r ^ 2 + 2 * a1 * z1)) _ a1 :=
    ((((hasDerivAt_id' _).fun_pow 2).const_sub (a1 ^ 2)).add_const (2 * a1 * z1)).const_mul (g1 / (4 * mu1))
  rw [hder.deriv]
  ring

end GasSlipAtAWallAnd
